import Mathlib

/-!
# Pre-equilibrium and adsorbate depletion in ligand-inhibited copper deposition

Copper deposits from CuXL = Cu(hfac)(VTMS) by reversible adsorption of CuX, releasing ligand L, then irreversible disproportionation at rate r = kk·θ² (θ: CuX coverage; kk: rate constant). The surface is isothermal, with equivalent, renewed sites occupied only by randomly distributed, noninteracting CuX. The steady site balance is a(1−θ) − bθ − 2·kk·θ² = 0, with a = Ks·kr·p and b = kr·pl. Here p and pl are the precursor and free-ligand pressures at the surface, Ks is the adsorption equilibrium constant and kr the reverse rate constant.

Pre-equilibrium omits the last term, giving coverage th0 and rate r₀ = kk·th0². Both dl and d denote the depletion parameter 2·kk·th0/(a+b). With depletion, yd = θ/th0, so r/r₀ = yd². The sum of the reaction orders in precursor and ligand is sig; its expression 1 − 1/√(1+4d) is taken as given.
-/

open Real

namespace PreEquilibriumAndAdsorbateDepletionIn

/-- At the coverage th0 = a/(a+b), the adsorption rate a(1−th0) equals the reverse rate b·th0. -/
theorem pre_equilibrium_coverage_balances_adsorption_and_reverse_step (a b th0 : ℝ) (ha : 0 < a) (hb : 0 < b) (eth0 : th0 = a / (a + b)) :
    a * (1 - th0) - b * th0 = 0 := by
  subst eth0
  field_simp
  ring

/-- With a = Ks·kr·p and b = kr·pl, the pre-equilibrium rate kk·(a/(a+b))² equals kk·(Ks·p/(pl+Ks·p))², in which kr has cancelled. -/
theorem pre_equilibrium_rate_in_terms_of_pressures (kk p pl kr Ks : ℝ) (hkk : 0 < kk) (hp : 0 < p) (hpl : 0 < pl) (hkr : 0 < kr)
    (hKs : 0 < Ks) :
    kk * (Ks * kr * p / (Ks * kr * p + kr * pl)) ^ 2 = kk * (Ks * p / (pl + Ks * p)) ^ 2 := by
  field_simp
  ring

/-- The depletion parameter equals the precursor consumption at pre-equilibrium, 2·kk·th0², divided by the flux a that an empty surface adsorbs. -/
theorem depletion_parameter_eq_consumption_over_adsorption_flux (a b kk th0 dl : ℝ) (ha : 0 < a) (hb : 0 < b) (hkk : 0 < kk) (eth0 : th0 = a / (a + b))
    (edl : dl = 2 * kk * th0 / (a + b)) :
    dl = 2 * kk * th0 ^ 2 / a := by
  subst edl eth0
  field_simp

/-- Written in the precursor and ligand pressures, the depletion parameter 2·kk·th0/(a+b) equals 2·kk·Ks·p/(kr·(pl+Ks·p)²). -/
theorem depletion_parameter_in_terms_of_pressures (kk p pl kr Ks : ℝ) (hkk : 0 < kk) (hp : 0 < p) (hpl : 0 < pl) (hkr : 0 < kr)
    (hKs : 0 < Ks) :
    2 * kk * (Ks * kr * p / (Ks * kr * p + kr * pl)) / (Ks * kr * p + kr * pl) = 2 * kk * Ks * p / (kr * (pl + Ks * p) ^ 2) := by
  field_simp
  ring

/-- For d > 0, the coverage ratio yd = 2/(1+√(1+4d)) satisfies the reduced steady site balance 1 − yd = d·yd². -/
theorem coverage_ratio_solves_steady_balance (d yd : ℝ) (hd : 0 < d) (eyd : yd = 2 / (1 + √(1 + 4 * d))) :
    1 - yd = d * yd ^ 2 := by
  subst eyd
  grind

/-- For d > 0 and yd = 2/(1+√(1+4d)), the fractional deficit 1 − yd² of the rate relative to pre-equilibrium equals d·yd²·(1+yd). -/
theorem rate_deficit_in_terms_of_coverage_ratio (d yd : ℝ) (hd : 0 < d) (eyd : yd = 2 / (1 + √(1 + 4 * d))) :
    1 - yd ^ 2 = d * yd ^ 2 * (1 + yd) := by
  subst eyd
  grind

/-- For d > 0, with yd = 2/(1+√(1+4d)) and the sum of orders given by sig = 1 − 1/√(1+4d), sig ≠ 2, the rate ratio yd² equals (2(1−sig)/(2−sig))². -/
theorem rate_ratio_from_sum_of_reaction_orders (d sig yd : ℝ) (hd : 0 < d) (hne : 2 - sig ≠ 0) (esig : sig = 1 - 1 / √(1 + 4 * d))
    (eyd : yd = 2 / (1 + √(1 + 4 * d))) :
    (2 * (1 - sig) / (2 - sig)) ^ 2 = yd ^ 2 := by
  subst eyd esig
  grind

end PreEquilibriumAndAdsorbateDepletionIn
